import Mathlib

/-!
# Momentum and energy relaxation of electrons in a model of silicon

Conduction electrons in silicon are modelled by an isotropic parabolic band with effective mass mass1. A uniform, constant electric field exerts a force of magnitude FF. Elastic collisions at the constant rate vl randomise the direction of motion. Inelastic collisions at the constant rate ve redraw the wave vector from the lattice Maxwellian of mean energy eth. The total rate is vp = ve + vl.

The Boltzmann equation gives dp/dt = FF − vp·p and dε/dt = FF·p/mass1 − ve·(ε − eth) for the mean momentum p along the force and the mean energy ε. Initially p = 0 and ε = e0. In the theorems, tt is the time t and pcont is p at that time.

The energy is ε(t) = eth + Δ + A·exp(−ve·t) + B·exp(−vp·t), with Δ = FF²/(mass1·vp·ve), B = ve·Δ/(vp − ve) and A = e0 − eth − Δ − B.
-/

open Real

namespace MomentumAndEnergyRelaxationOfElectrons

/-- At every positive time tt, the mean momentum pcont = (FF/vp)·(1 − exp(−vp·tt)) has the time derivative FF − vp·pcont, the force minus the momentum loss rate due to collisions. -/
theorem mean_momentum_satisfies_balance_equation (FF ve vl tt vp pcont : ℝ) (hFF : 0 < FF) (hve : 0 < ve) (hvl : 0 < vl) (htt : 0 < tt)
    (evp : vp = ve + vl) (epcont : pcont = FF / vp * (1 - exp ((-vp) * tt))) :
    deriv (fun tt ↦ FF / (ve + vl) * (1 - exp ((-(ve + vl)) * tt))) tt = FF - vp * pcont := by
  subst epcont evp
  have hder : HasDerivAt (fun tt ↦ FF / (ve + vl) * (1 - exp ((-(ve + vl)) * tt))) _ tt :=
    (((hasDerivAt_id' _).const_mul (-(ve + vl))).exp.const_sub 1).const_mul (FF / (ve + vl))
  rw [hder.deriv]
  field_simp
  ring

/-- The expression eth + Δ + A·exp(−ve·t) + B·exp(−vp·t) for the mean energy, with Δ, A, B and vp written out, equals the initial mean energy e0 at t = 0. -/
theorem mean_energy_takes_initial_value (FF mass1 ve vl e0 eth : ℝ) (hFF : 0 < FF) (hmass1 : 0 < mass1) (hve : 0 < ve)
    (hvl : 0 < vl) (he0 : 0 < e0) (heth : 0 < eth) (hne : ve + vl - ve ≠ 0) :
    eth + FF ^ 2 / (mass1 * (ve + vl) * ve) + (e0 - eth - FF ^ 2 / (mass1 * (ve + vl) * ve) - ve * (FF ^ 2 / (mass1 * (ve + vl) * ve)) / (ve + vl - ve)) * exp ((-ve) * 0) + ve * (FF ^ 2 / (mass1 * (ve + vl) * ve)) / (ve + vl - ve) * exp ((-(ve + vl)) * 0) = e0 := by
  simp
  ring

end MomentumAndEnergyRelaxationOfElectrons
